import Mathlib

/-!
# Threshold voltage of a recessed AlGaN/GaN transistor: the effect of omitting the channel field

A recessed transistor stacks Schottky gate (barrier height qs·phis, qs the elementary charge), AlGaN cap (thickness tcs), AlGaN barrier (thickness tbs), GaN channel and field-free AlGaN buffer, with common permittivity ep; tsum is the cap-plus-barrier thickness. The layers' polarisations towards the gate are respectively −pc, −pb, −pg, −p0. dEs is the cap's conduction-band offset above GaN.

In one dimension, without free charge, the threshold voltage is phis − dEs/qs − Fb·tbs − Fc·tcs, with cap field Fc = (pc − p0)/ep and barrier field Fb = (pb − p0)/ep. The wrong formula uses Fb = (pb − pg)/ep, omitting the channel field.

In the linear model, a layer with aluminium fraction x has p = pg + ks·x, and dEs is gs times the cap's fraction. The fractions are x0s (buffer), xbs (barrier), x0s + dxs (cap); Vx and Wx are the correct and wrong thresholds.
-/

open Real

namespace ThresholdVoltageOfARecessedAlgan

/-- When barrier and cap have the same polarisation and their total thickness is fixed, the wrong threshold has the derivative −(p0 − pg)/ep with respect to the barrier thickness. -/
theorem wrong_threshold_slope_on_moving_boundary_in_uniform_layer (pc pg p0 ep tbs tsum phis dEs qs : ℝ) (hpc : 0 < pc) (hpg : 0 < pg) (hp0 : 0 < p0)
    (hep : 0 < ep) (htbs : 0 < tbs) (htsum : 0 < tsum) (hphis : 0 < phis) (hdEs : 0 < dEs)
    (hqs : 0 < qs) :
    deriv (fun tbs ↦ phis - dEs / qs - (pc - pg) * tbs / ep - (pc - p0) * (tsum - tbs) / ep) tbs = (-(p0 - pg)) / ep := by
  have hder : HasDerivAt (fun tbs ↦ phis - dEs / qs - (pc - pg) * tbs / ep - (pc - p0) * (tsum - tbs) / ep) _ tbs :=
    ((((hasDerivAt_id' _).const_mul (pc - pg)).div_const ep).const_sub (phis - dEs / qs)).fun_sub ((((hasDerivAt_id' _).const_sub tsum).const_mul (pc - p0)).div_const ep)
  rw [hder.deriv]
  ring

/-- Take the fields F in cap and barrier as minus the derivatives of the wrong threshold with respect to their thicknesses. The displacement ep·F − p in the cap minus that in the barrier is then −(p0 − pg). -/
theorem wrong_formula_displacement_jump_at_cap_barrier_interface (pc pb pg p0 ep tcs tbs phis dEs qs : ℝ) (hpc : 0 < pc) (hpb : 0 < pb) (hpg : 0 < pg)
    (hp0 : 0 < p0) (hep : 0 < ep) (htcs : 0 < tcs) (htbs : 0 < tbs) (hphis : 0 < phis)
    (hdEs : 0 < dEs) (hqs : 0 < qs) :
    (-ep) * deriv (fun tcs ↦ phis - dEs / qs - (pb - pg) * tbs / ep - (pc - p0) * tcs / ep) tcs - pc - ((-ep) * deriv (fun tbs ↦ phis - dEs / qs - (pb - pg) * tbs / ep - (pc - p0) * tcs / ep) tbs - pb) = -(p0 - pg) := by
  have hder1 : HasDerivAt (fun tcs ↦ phis - dEs / qs - (pb - pg) * tbs / ep - (pc - p0) * tcs / ep) _ tcs :=
    (((hasDerivAt_id' _).const_mul (pc - p0)).div_const ep).const_sub (phis - dEs / qs - (pb - pg) * tbs / ep)
  have hder2 : HasDerivAt (fun tbs ↦ phis - dEs / qs - (pb - pg) * tbs / ep - (pc - p0) * tcs / ep) _ tbs :=
    ((((hasDerivAt_id' _).const_mul (pb - pg)).div_const ep).const_sub (phis - dEs / qs)).sub_const ((pc - p0) * tcs / ep)
  rw [hder1.deriv, hder2.deriv]
  field_simp
  ring

/-- When barrier and cap have the same polarisation and their total thickness is fixed, the correct threshold has zero derivative with respect to the barrier thickness. -/
theorem correct_threshold_zero_slope_on_moving_boundary_in_uniform_layer (pc p0 ep tbs tsum phis dEs qs : ℝ) (hpc : 0 < pc) (hp0 : 0 < p0) (hep : 0 < ep)
    (htbs : 0 < tbs) (htsum : 0 < tsum) (hphis : 0 < phis) (hdEs : 0 < dEs) (hqs : 0 < qs) :
    deriv (fun tbs ↦ phis - dEs / qs - (pc - p0) * tbs / ep - (pc - p0) * (tsum - tbs) / ep) tbs = 0 := by
  have hder : HasDerivAt (fun tbs ↦ phis - dEs / qs - (pc - p0) * tbs / ep - (pc - p0) * (tsum - tbs) / ep) _ tbs :=
    ((((hasDerivAt_id' _).const_mul (pc - p0)).div_const ep).const_sub (phis - dEs / qs)).fun_sub ((((hasDerivAt_id' _).const_sub tsum).const_mul (pc - p0)).div_const ep)
  rw [hder.deriv]
  ring

/-- In the linear model, the wrong threshold minus the correct one is −ks·x0s·tbs/ep, whatever the thickness and composition of the cap. -/
theorem wrong_minus_correct_threshold_independent_of_cap (pg ep tcs tbs phis qs ks gs x0s xbs dxs Vx Wx : ℝ) (hpg : 0 < pg) (hep : 0 < ep)
    (htcs : 0 < tcs) (htbs : 0 < tbs) (hphis : 0 < phis) (hqs : 0 < qs) (hks : 0 < ks)
    (hgs : 0 < gs) (hx0s : 0 < x0s) (hxbs : 0 < xbs)
    (eVx : Vx = phis - gs * (x0s + dxs) / qs - (pg + ks * xbs - (pg + ks * x0s)) * tbs / ep - (pg + ks * (x0s + dxs) - (pg + ks * x0s)) * tcs / ep)
    (eWx : Wx = phis - gs * (x0s + dxs) / qs - (pg + ks * xbs - pg) * tbs / ep - (pg + ks * (x0s + dxs) - (pg + ks * x0s)) * tcs / ep) :
    Wx - Vx = (-ks) * x0s * tbs / ep := by
  subst eWx eVx
  ring

/-- In the linear model, a cap whose aluminium fraction differs from the buffer's by dxs shifts the correct threshold from its matched-cap value by −dxs·(gs/qs + ks·tcs/ep). -/
theorem threshold_shift_from_cap_composition_mismatch (pg ep tcs tbs phis qs ks gs x0s xbs dxs Vx : ℝ) (hpg : 0 < pg) (hep : 0 < ep)
    (htcs : 0 < tcs) (htbs : 0 < tbs) (hphis : 0 < phis) (hqs : 0 < qs) (hks : 0 < ks)
    (hgs : 0 < gs) (hx0s : 0 < x0s) (hxbs : 0 < xbs)
    (eVx : Vx = phis - gs * (x0s + dxs) / qs - (pg + ks * xbs - (pg + ks * x0s)) * tbs / ep - (pg + ks * (x0s + dxs) - (pg + ks * x0s)) * tcs / ep) :
    Vx - (phis - gs * (x0s + 0) / qs - (pg + ks * xbs - (pg + ks * x0s)) * tbs / ep - (pg + ks * (x0s + 0) - (pg + ks * x0s)) * tcs / ep) = (-dxs) * (gs / qs + ks * tcs / ep) := by
  subst eVx
  ring

/-- In the linear model at fixed cap thickness, the correct threshold has the derivative −ks·(xbs − x0s)/ep with respect to the barrier thickness. -/
theorem correct_threshold_slope_with_barrier_thickness (pg ep tcs tbs phis qs ks gs x0s xbs dxs : ℝ) (hpg : 0 < pg) (hep : 0 < ep)
    (htcs : 0 < tcs) (htbs : 0 < tbs) (hphis : 0 < phis) (hqs : 0 < qs) (hks : 0 < ks)
    (hgs : 0 < gs) (hx0s : 0 < x0s) (hxbs : 0 < xbs) :
    deriv (fun tbs ↦ phis - gs * (x0s + dxs) / qs - (pg + ks * xbs - (pg + ks * x0s)) * tbs / ep - (pg + ks * (x0s + dxs) - (pg + ks * x0s)) * tcs / ep) tbs = (-ks) * (xbs - x0s) / ep := by
  have hder : HasDerivAt (fun tbs ↦ phis - gs * (x0s + dxs) / qs - (pg + ks * xbs - (pg + ks * x0s)) * tbs / ep - (pg + ks * (x0s + dxs) - (pg + ks * x0s)) * tcs / ep) _ tbs :=
    ((((hasDerivAt_id' _).const_mul (pg + ks * xbs - (pg + ks * x0s))).div_const ep).const_sub (phis - gs * (x0s + dxs) / qs)).sub_const ((pg + ks * (x0s + dxs) - (pg + ks * x0s)) * tcs / ep)
  rw [hder.deriv]
  ring

/-- In the linear model at fixed cap thickness, the wrong threshold has the derivative −ks·xbs/ep with respect to the barrier thickness. -/
theorem wrong_threshold_slope_with_barrier_thickness (pg ep tcs tbs phis qs ks gs x0s xbs dxs : ℝ) (hpg : 0 < pg) (hep : 0 < ep)
    (htcs : 0 < tcs) (htbs : 0 < tbs) (hphis : 0 < phis) (hqs : 0 < qs) (hks : 0 < ks)
    (hgs : 0 < gs) (hx0s : 0 < x0s) (hxbs : 0 < xbs) :
    deriv (fun tbs ↦ phis - gs * (x0s + dxs) / qs - (pg + ks * xbs - pg) * tbs / ep - (pg + ks * (x0s + dxs) - (pg + ks * x0s)) * tcs / ep) tbs = (-ks) * xbs / ep := by
  have hder : HasDerivAt (fun tbs ↦ phis - gs * (x0s + dxs) / qs - (pg + ks * xbs - pg) * tbs / ep - (pg + ks * (x0s + dxs) - (pg + ks * x0s)) * tcs / ep) _ tbs :=
    ((((hasDerivAt_id' _).const_mul (pg + ks * xbs - pg)).div_const ep).const_sub (phis - gs * (x0s + dxs) / qs)).sub_const ((pg + ks * (x0s + dxs) - (pg + ks * x0s)) * tcs / ep)
  rw [hder.deriv]
  ring

end ThresholdVoltageOfARecessedAlgan
